import Mathlib

/-!
# Carriers in a metal film with diffuse surfaces

A metal film between z = 0 and z = D carries a steady, uniform electric field E along x. Carriers of charge q have a parabolic band of mass m and a constant relaxation time tau towards the Fermi function f₀. They leave both surfaces with the distribution f₀.

In the first theorem, units are such that ħ = m = k_BT = 1. There k is the wavevector component along x, s a time span, b the force qE, y the kinetic energy of the motion along x, and w the chemical potential minus the kinetic energy of the motion across x.

In the others, v is the magnitude of the velocity component along z, and A = qE·v_x·f₀′ is taken positive, with v_x the velocity along x and f₀′ the energy derivative of f₀. The first-order deviations from f₀ are gup for carriers moving towards larger z and gdown for those moving towards smaller z.
-/

open Real

namespace CarriersInAMetalFilmWith

/-- The Fermi function at the shifted wavevector k − b·s has, at zero force, a derivative with respect to b equal to −s·k times the energy derivative of the Fermi function. -/
theorem fermi_function_force_derivative_at_zero (s k w : ℝ) (hs : 0 < s) (hk : 0 < k) (hw : 0 < w) :
    deriv (fun b ↦ 1 / (exp ((k - b * s) ^ 2 / 2 - w) + 1)) 0 = (-s) * k * deriv (fun y ↦ 1 / (exp (y - w) + 1)) (k ^ 2 / 2) := by
  have hder1 : HasDerivAt (fun b ↦ 1 / (exp ((k - b * s) ^ 2 / 2 - w) + 1)) _ 0 :=
    (hasDerivAt_const _ 1).fun_div (((((((hasDerivAt_id' _).mul_const s).const_sub k).fun_pow 2).div_const 2).sub_const w).exp.add_const 1) (by positivity)
  have hder2 : HasDerivAt (fun y ↦ 1 / (exp (y - w) + 1)) _ (k ^ 2 / 2) :=
    (hasDerivAt_const _ 1).fun_div (((hasDerivAt_id' _).sub_const w).exp.add_const 1) (by positivity)
  rw [hder1.deriv, hder2.deriv]
  ring

/-- For carriers moving towards larger z, the deviation gup = −A·tau·(1 − exp(−z/(v·tau))) satisfies the steady Boltzmann equation to first order in the field. -/
theorem gup_satisfies_linearized_boltzmann (tau z A v gup : ℝ) (htau : 0 < tau) (hz : 0 < z) (hA : 0 < A) (hv : 0 < v)
    (egup : gup = (-A) * tau * (1 - exp ((-z) / (v * tau)))) :
    v * deriv (fun z ↦ (-A) * tau * (1 - exp ((-z) / (v * tau)))) z + A = (-gup) / tau := by
  subst egup
  have hder : HasDerivAt (fun z ↦ (-A) * tau * (1 - exp ((-z) / (v * tau)))) _ z :=
    (((hasDerivAt_id' _).fun_neg.div_const (v * tau)).exp.const_sub 1).const_mul ((-A) * tau)
  rw [hder.deriv]
  field_simp
  ring

/-- For carriers moving towards smaller z, the deviation gdown = −A·tau·(1 − exp(−(D − z)/(v·tau))) satisfies the steady Boltzmann equation to first order in the field. -/
theorem gdown_satisfies_linearized_boltzmann (tau z A v D gdown : ℝ) (htau : 0 < tau) (hz : 0 < z) (hA : 0 < A) (hv : 0 < v)
    (hD : 0 < D) (egdown : gdown = (-A) * tau * (1 - exp ((-(D - z)) / (v * tau)))) :
    (-v) * deriv (fun z ↦ (-A) * tau * (1 - exp ((-(D - z)) / (v * tau)))) z + A = (-gdown) / tau := by
  subst egdown
  have hder : HasDerivAt (fun z ↦ (-A) * tau * (1 - exp ((-(D - z)) / (v * tau)))) _ z :=
    ((((hasDerivAt_id' _).const_sub D).fun_neg.div_const (v * tau)).exp.const_sub 1).const_mul ((-A) * tau)
  rw [hder.deriv]
  field_simp
  ring

end CarriersInAMetalFilmWith
